import Mathlib

/-!
# Renormalised triples corrections for n noninteracting copies

Renormalised CCSD[T] and CCSD(T) divide the triples correction by the overlap of a linear trial state with the CCSD state. For n identical noninteracting copies, the renormalised correction is taken as given:

δ(n) = nE/[1 + n·a + n(n−1)·y].

E is the unrenormalised triples correction of one copy, and en = |E| is its magnitude. The symbol a is d−1, where d is the overlap denominator of one copy. The symbol y is the overlap contributed by each ordered pair of copies, one doubly and the other singly excited. This pair term is absent in renormalised CCSD[T], and in renormalised CCSD(T) with vanishing singles; then |δ(n)| = n·en/(1 + n·a). The theorems treat n as real and assume n, a, en and y positive wherever they occur.
-/

open Real

namespace RenormalisedTriplesCorrectionsForNNoninteracting

/-- Without the pair term, the magnitude n·en/(1 + n·a) of the renormalised correction has derivative en/(1 + n·a)² with respect to the number of copies n. -/
theorem deriv_correction_magnitude_without_pair_term (n a en : ℝ) (hn : 0 < n) (ha : 0 < a) (hen : 0 < en) :
    deriv (fun n ↦ n * en / (1 + n * a)) n = en / (1 + n * a) ^ 2 := by
  have hder : HasDerivAt (fun n ↦ n * en / (1 + n * a)) _ n :=
    ((hasDerivAt_id' _).mul_const en).fun_div (((hasDerivAt_id' _).mul_const a).const_add 1) (by positivity)
  rw [hder.deriv]
  ring

/-- Without the pair term, the magnitude of the renormalised correction for two copies minus twice that for one copy is −2·en·a/[d(2d − 1)], where d = 1 + a. -/
theorem two_copy_additivity_defect_without_pair_term (a en : ℝ) (ha : 0 < a) (hen : 0 < en) (hne : (1 + a) * (2 * (1 + a) - 1) ≠ 0) :
    2 * en / (1 + 2 * a) - 2 * en / (1 + a) = (-2) * en * a / ((1 + a) * (2 * (1 + a) - 1)) := by
  grind

/-- With the pair term, the overlap denominator of n copies divided by n, which is E/δ(n) for nonzero E, equals 1/n + (a − y) + y·n. -/
theorem denominator_per_copy_with_pair_term (n a y : ℝ) (hn : 0 < n) (ha : 0 < a) (hy : 0 < y) :
    (1 + n * a + n * (n - 1) * y) / n = 1 / n + (a - y) + y * n := by
  field_simp
  ring

end RenormalisedTriplesCorrectionsForNNoninteracting
